import Mathlib

/-!
# Ramp coefficient of the pull-up delay in the alpha-power law

A pFET charges a constant capacitor from ground towards the supply voltage while its gate voltage falls linearly from the supply voltage to zero. No other current reaches the output. The pFET current is zero up to threshold; above it, the pFET is saturated until the output reaches half the supply voltage, with a current proportional to (source-gate voltage − threshold magnitude)^p. The gate ramp ends no later than this half-swing crossing.

The delay runs from the half-supply point of the input to that of the output. It is the ramp time multiplied by the ramp coefficient 1/2 − (1 − v)/(1 + p), plus the time that full current needs to charge the capacitor to half the supply voltage. Here v is the magnitude of the threshold voltage divided by the supply voltage, and p is the exponent of the current law.
-/

open Real

namespace RampCoefficientOfThePullUp

/-- For the exponent 3/2, the ramp coefficient, written as 1/2 − 2(1 − v)/5, equals (1 + 4v)/10. -/
theorem ramp_coefficient_for_exponent_three_halves (v : ℝ) (hv : 0 < v) :
    1 / 2 - 2 * (1 - v) / 5 = (1 + 4 * v) / 10 := by
  ring

/-- The derivative of the ramp coefficient with respect to the exponent p, at fixed threshold ratio v, is (1 − v)/(1 + p)². -/
theorem deriv_ramp_coefficient_wrt_exponent (p v : ℝ) (hp : 0 < p) (hv : 0 < v) :
    deriv (fun p ↦ 1 / 2 - (1 - v) / (1 + p)) p = (1 - v) / (1 + p) ^ 2 := by
  have hder : HasDerivAt (fun p ↦ 1 / 2 - (1 - v) / (1 + p)) _ p :=
    ((hasDerivAt_const _ (1 - v)).fun_div ((hasDerivAt_id' _).const_add 1) (by positivity)).const_sub (1 / 2)
  rw [hder.deriv]
  ring

/-- The ramp coefficient 1/2 − (1 − v)/(1 + p) equals the single fraction (p − 1 + 2v)/(2(1 + p)). -/
theorem ramp_coefficient_as_single_fraction (p v : ℝ) (hp : 0 < p) (hv : 0 < v) :
    1 / 2 - (1 - v) / (1 + p) = (p - 1 + 2 * v) / (2 * (1 + p)) := by
  field_simp
  ring

end RampCoefficientOfThePullUp
